import Mathlib

/-!
# Watson's A reduction of the quartic rotational Hamiltonian

An asymmetric top has the Hamiltonian

H = Bm·N + be·Jz² + ga·P − q1·N² − q2·N·Jz² − q3·Jz⁴ − q4·N·P + q5·{Jz²,P} + q6·Q,

with P=J₊²+J₋², Q=J₊⁴+J₋⁴, and N the squared angular momentum, of eigenvalue n=J(J+1). The rotational constants are bx=Bm+2ga, by'=Bm−2ga, bz=Bm+be; sg=be/(2ga) measures asymmetry. k is the Jz quantum number (for off-diagonal elements, the mean of both), and g(k)=⟨k+1|P|k−1⟩.

Watson's A reduction transforms H by exp(s0·G), where G=−¼{Jz,J₊²−J₋²} and s0=−4q6/(bx−by'), cancelling Q to first order. The reduced constant dk0 (δ_K) multiplies −½{Jz²,P}.

For J=2, the block of H spanned by |0⟩ and (|2⟩+|−2⟩)/√2 has diagonal difference 4be+dsy and coupling √48·(ga+vsy), with quartic contributions dsy=−24q2−16q3+24q6 and vsy=4q5−6q4.

The theorems are algebraic steps, stated for positive k, n, Bm, be, ga and q1,…,q6.
-/

open Real

namespace WatsonSAReductionOfThe

/-- Adding s0·ga times the diagonal element of [P,G] to the diagonal element of H gives an expression of the original form, with Bm, be, q1, q2, q3 replaced by Bm − 4q6, be + 14q6, q1 − 2q6, q2 + 12q6, q3 − 10q6. -/
theorem reduced_diagonal_element_has_shifted_constants (k n Bm be ga q1 q2 q3 q6 bx by' s0 : ℝ) (hk : 0 < k) (hn : 0 < n) (hBm : 0 < Bm)
    (hbe : 0 < be) (hga : 0 < ga) (hq1 : 0 < q1) (hq2 : 0 < q2) (hq3 : 0 < q3) (hq6 : 0 < q6)
    (hne : bx - by' ≠ 0) (ebx : bx = Bm + 2 * ga) (eby' : by' = Bm - 2 * ga)
    (es0 : s0 = (-4) * q6 / (bx - by')) :
    Bm * n + be * k ^ 2 - q1 * n ^ 2 - q2 * n * k ^ 2 - q3 * k ^ 4 + s0 * ga * ((-2) * n ^ 2 + 12 * n * k ^ 2 - 10 * k ^ 4 + 4 * n - 14 * k ^ 2) = (Bm - 4 * q6) * n + (be + 14 * q6) * k ^ 2 - (q1 - 2 * q6) * n ^ 2 - (q2 + 12 * q6) * n * k ^ 2 - (q3 - 10 * q6) * k ^ 4 := by
  subst es0 eby' ebx
  field_simp
  ring

/-- The factor of g(k) in the Δk = 2 element of H, plus its first-order change −2·s0·be·k², equals ga − 4·sg·q6 − q4·n − dk0·(k² + 1), where dk0 = −2q5 − 4·q6·sg. -/
theorem reduced_delta_k_two_element (k n Bm be ga q4 q5 q6 bx by' bz sg dk0 s0 : ℝ) (hk : 0 < k) (hn : 0 < n) (hBm : 0 < Bm)
    (hbe : 0 < be) (hga : 0 < ga) (hq4 : 0 < q4) (hq5 : 0 < q5) (hq6 : 0 < q6)
    (hne : bx - by' ≠ 0) (ebx : bx = Bm + 2 * ga) (eby' : by' = Bm - 2 * ga)
    (ebz : bz = Bm + be) (esg : sg = (2 * bz - bx - by') / (bx - by'))
    (edk0 : dk0 = (-2) * q5 - 4 * q6 * sg) (es0 : s0 = (-4) * q6 / (bx - by')) :
    ga - q4 * n + 2 * q5 * (k ^ 2 + 1) - 2 * s0 * be * k ^ 2 = ga - 4 * sg * q6 - q4 * n - dk0 * (k ^ 2 + 1) := by
  subst es0 edk0 esg ebz eby' ebx
  ring

/-- For t(m) = 2(m² + 1), the expression ½[(k+1)t(k−1) − (k−1)t(k+1)] equals 4 − 2k². It is the factor of g(k+1)g(k−1) in the Δk = 4 element of [{Jz²,P},G]. -/
theorem delta_k_four_factor_from_anticommutator (k : ℝ) (hk : 0 < k) :
    ((k + 1) * 2 * ((k - 1) ^ 2 + 1) - (k - 1) * 2 * ((k + 1) ^ 2 + 1)) / 2 = 4 - 2 * k ^ 2 := by
  ring

/-- For t(m) = −2m², the expression ½[(k+1)t(k−1) − (k−1)t(k+1)] equals 2(k² − 1). It is the factor of g(k+1)g(k−1) in the Δk = 4 element of [[Jz²,G],G]. -/
theorem delta_k_four_factor_from_double_commutator (k : ℝ) (hk : 0 < k) :
    ((k + 1) * (-2) * (k - 1) ^ 2 - (k - 1) * (-2) * (k + 1) ^ 2) / 2 = 2 * (k ^ 2 - 1) := by
  ring

/-- The factor of g(k+1)g(k−1) in the second-order Δk = 4 element that the reduction omits, divided by the cancelled coefficient q6, equals (be·q6/ga²)(k² − 1) + (q4·n + 2q5(k² − 2))/ga. -/
theorem ratio_of_omitted_to_cancelled_element (k n Bm be ga q4 q5 q6 bx by' s0 : ℝ) (hk : 0 < k) (hn : 0 < n) (hBm : 0 < Bm)
    (hbe : 0 < be) (hga : 0 < ga) (hq4 : 0 < q4) (hq5 : 0 < q5) (hq6 : 0 < q6)
    (hne : bx - by' ≠ 0) (ebx : bx = Bm + 2 * ga) (eby' : by' = Bm - 2 * ga)
    (es0 : s0 = (-4) * q6 / (bx - by')) :
    ((-s0) * q4 * n + s0 * q5 * (4 - 2 * k ^ 2) + s0 ^ 2 * be * (k ^ 2 - 1)) / q6 = be * q6 / ga ^ 2 * (k ^ 2 - 1) + (q4 * n + 2 * q5 * (k ^ 2 - 2)) / ga := by
  subst es0 eby' ebx
  field_simp
  ring

/-- The coefficient be·q6/ga² in the ratio of omitted to cancelled elements equals 8q6(2bz − bx − by')/(bx − by')². -/
theorem ratio_coefficient_in_rotational_constants (Bm be ga q6 bx by' bz : ℝ) (hBm : 0 < Bm) (hbe : 0 < be) (hga : 0 < ga) (hq6 : 0 < q6)
    (hne : (bx - by') ^ 2 ≠ 0) (ebx : bx = Bm + 2 * ga) (eby' : by' = Bm - 2 * ga)
    (ebz : bz = Bm + be) :
    be * q6 / ga ^ 2 = 8 * q6 * (2 * bz - bx - by') / (bx - by') ^ 2 := by
  subst ebz eby' ebx
  ring

end WatsonSAReductionOfThe
